import Mathlib

/-!
# Flat-band noise from tunnelling oxide traps: dependence on frequency and decay length

Independent oxide traps, uniform in depth and energy, exchange electrons with a transistor channel by elastic tunnelling, with time constant τ₀·exp(x/λ) at depth x and decay length λ. Well inside the 1/f band, the flat-band voltage noise at frequency f is taken as S ∝ λg/f. Here g = (1 − x_f/t)² + (πλ/(2t))², t is the oxide thickness, and x_f = λ·ln(1/(2πfτ₀)) is the active depth.

In the frequency theorem, b = λ/t, v = ln(f/f₁) for a reference frequency f₁, and y is 1 − x_f/t at f₁. Thus y + b·v = 1 − x_f/t at f, and exp(−v) = f₁/f.

In the decay-length theorem, v = λ and b = ln(1/(2πfτ₀))/t, so v·b = x_f/t. The term (πλ/(2t))² is dropped, giving S ∝ v·(1 − v·b)².
-/

open Real

namespace FlatBandNoiseFromTunnellingOxide

/-- For S ∝ g/f and positive b, v and y, the local spectral exponent −d ln S/d ln f equals 1 − 2(λ/t)(1 − x_f/t)/g. -/
theorem local_frequency_exponent_of_noise (b v y : ℝ) (hb : 0 < b) (hv : 0 < v) (hy : 0 < y) :
    -deriv (fun v ↦ log (((y + b * v) ^ 2 + (π * b / 2) ^ 2) * exp (-v))) v = 1 - 2 * b * (y + b * v) / ((y + b * v) ^ 2 + (π * b / 2) ^ 2) := by
  have hder : HasDerivAt (fun v ↦ log (((y + b * v) ^ 2 + (π * b / 2) ^ 2) * exp (-v))) _ v :=
    ((((((hasDerivAt_id' _).const_mul b).const_add y).fun_pow 2).add_const ((π * b / 2) ^ 2)).fun_mul (hasDerivAt_id' _).fun_neg.exp).log (by positivity)
  rw [hder.deriv]
  field_simp
  ring

/-- For S ∝ λ(1 − x_f/t)², with x_f positive, proportional to λ and different from t, the logarithmic sensitivity (λ/S)·dS/dλ equals 1 − 2(x_f/t)/(1 − x_f/t). -/
theorem logarithmic_sensitivity_of_noise_to_decay_length (b v : ℝ) (hb : 0 < b) (hv : 0 < v) (hne : v * (1 - v * b) ^ 2 ≠ 0)
    (hne1 : 1 - v * b ≠ 0) :
    v * deriv (fun v ↦ v * (1 - v * b) ^ 2) v / (v * (1 - v * b) ^ 2) = 1 - 2 * v * b / (1 - v * b) := by
  have hder : HasDerivAt (fun v ↦ v * (1 - v * b) ^ 2) _ v :=
    (hasDerivAt_id' _).fun_mul ((((hasDerivAt_id' _).mul_const b).const_sub 1).fun_pow 2)
  rw [hder.deriv]
  field_simp
  ring

end FlatBandNoiseFromTunnellingOxide
